import Mathlib

/-!
# Output variance and covariance of a multiplier made of two magnetic tunnel junctions

Two magnetic tunnel junctions feed random bits to an AND gate, whose mean output is the product of the two stream means. Each junction is a two-state system with constant jump rates, in its stationary state and read at a fixed interval Δt. The junctions are independent of each other and share the relaxation time τ.

The means of the two bit streams are x and y, and p = xy is the mean of the gate output, written out as x * y in the second theorem. The output is 0 or 1, so its variance in one cycle is p(1 − p). For two readings k cycles apart, q = exp(−kΔt/τ) is the factor by which the bit covariance of each junction has decayed. The covariance of the two gate outputs is then q[x²y(1 − y) + y²x(1 − x)] + q²x(1 − x)y(1 − y).
-/

open Real

namespace OutputVarianceAndCovarianceOfA

/-- The variance p(1 − p) of the gate output in one cycle equals 1/4 minus the square of the difference between p and 1/2. -/
theorem output_variance_eq_quarter_sub_sq (p : ℝ) (hp : 0 < p) :
    p * (1 - p) = 1 / 4 - (p - 1 / 2) ^ 2 := by
  ring

/-- The one-cycle output variance times q, minus the covariance of two gate outputs k cycles apart, equals the product of the two junctions' bit variances, x(1 − x) and y(1 − y), times q − q². -/
theorem variance_mul_q_sub_output_covariance (x y q : ℝ) (hx : 0 < x) (hy : 0 < y) (hq : 0 < q) :
    x * y * (1 - x * y) * q - (q * (x ^ 2 * y * (1 - y) + y ^ 2 * x * (1 - x)) + q ^ 2 * x * (1 - x) * y * (1 - y)) = x * (1 - x) * y * (1 - y) * (q - q ^ 2) := by
  ring

end OutputVarianceAndCovarianceOfA
